import Mathlib

/-!
# Counting two-electron integrals over complex four-component spinors

In the no-pair Hamiltonian, electrons occupy M orthonormal positive-energy four-component spinors and interact through the instantaneous Coulomb potential. The symbol nn is half the number of spinors, so M = 2·nn; the theorems treat it as a positive real number.

The two-electron integrals obey (pq|rs) = (rs|pq) = (qp|sr)* = (sr|qp)*, where * is complex conjugation. These index permutations form a group of order four. The identity fixes all M⁴ index quadruples, and each of the other three elements fixes M². By Burnside's lemma, the mean of these numbers is the number of classes of equivalent integrals. The symmetry forces M² classes to be real, so each of these needs one stored real number, while every other class needs two. Neither Kramers pairing nor spatial symmetry is used. The theorems verify the algebra of these counts.
-/

open Real

namespace CountingTwoElectronIntegralsOverComplex

/-- For M = 2·nn spinors, the Burnside mean (M⁴ + 3M²)/4, which counts the classes of two-electron integrals, equals 4·nn⁴ + 3·nn². -/
theorem burnside_mean_in_terms_of_half_spinor_count (nn : ℝ) (hnn : 0 < nn) :
    ((2 * nn) ^ 4 + 3 * (2 * nn) ^ 2) / 4 = 4 * nn ^ 4 + 3 * nn ^ 2 := by
  ring

/-- For M = 2·nn spinors, twice the class count 4·nn⁴ + 3·nn² minus the number M² of real classes equals M²(M² + 1)/2, the number of independent entries of a real symmetric M² × M² matrix. -/
theorem twice_class_count_minus_real_classes_eq_triangular_number (nn : ℝ) (hnn : 0 < nn) :
    2 * (4 * nn ^ 4 + 3 * nn ^ 2) - (2 * nn) ^ 2 = (2 * nn) ^ 2 * ((2 * nn) ^ 2 + 1) / 2 := by
  ring

end CountingTwoElectronIntegralsOverComplex
